import Mathlib

/-!
# Momentum transfer in resonant charge exchange: loss per passage and a model deflection

An ion passes an atom of its own element, as in Hg⁺ + Hg → Hg + Hg⁺, with equal masses and unchanged relative speed.

In the first theorem, both nuclei follow classical paths deflected through the centre-of-mass angle chi, whether or not the charge is exchanged. W is the exchange probability. The outgoing ion's angle is chi without exchange and π − chi with exchange.

The second theorem concerns an assumed model deflection chi·exp(−b/q) at impact parameter b. Here chi is the deflection at b = 0, q is its decay length, p is the wave number, and v is the partial-wave index, treated as continuous, with b = (v + 1/2)/p. The mean of the model's gerade and ungerade phase shifts is −p·q·chi·exp(−b/q)/2. In the WKB approximation, the deflection is twice the derivative of the phase shift with respect to v.
-/

open Real

namespace MomentumTransferInResonantChargeExchange

/-- The ion's fractional loss of forward momentum in one passage, averaged over the outcomes without and with exchange, equals twice the exchange probability plus the deflection term (1 − 2W)(1 − cos chi). -/
theorem mean_momentum_loss_eq_exchange_term_add_deflection_term (W chi : ℝ) (hW : 0 < W) (hchi : 0 < chi) :
    (1 - W) * (1 - cos chi) + W * (1 - cos (π - chi)) = 2 * W + (1 - 2 * W) * (1 - cos chi) := by
  simp
  ring

/-- Twice the derivative of the model's mean phase shift with respect to the partial-wave index v equals the model deflection at impact parameter (v + 1/2)/p. -/
theorem twice_deriv_mean_phase_shift_eq_model_deflection (chi p q v : ℝ) (hchi : 0 < chi) (hp : 0 < p) (hq : 0 < q) (hv : 0 < v) :
    2 * deriv (fun v ↦ (-p) * q * chi * exp ((-(v + 1 / 2)) / (p * q)) / 2) v = chi * exp ((-(v + 1 / 2)) / (p * q)) := by
  have hder : HasDerivAt (fun v ↦ (-p) * q * chi * exp ((-(v + 1 / 2)) / (p * q)) / 2) _ v :=
    ((((hasDerivAt_id' _).add_const (1 / 2)).fun_neg.div_const (p * q)).exp.const_mul ((-p) * q * chi)).div_const 2
  rw [hder.deriv]
  field_simp

end MomentumTransferInResonantChargeExchange
